import Mathlib

/-!
# Equivalent bake time of a linear heating ramp: substitution and expansion steps

Photoacid in a resist film diffuses with the Arrhenius coefficient D(T) = D₀·exp(−E/(RT)), where D₀ and the molar activation energy E > 0 are constant and R is the gas constant. The film's uniform absolute temperature T rises at a constant rate from Tp to the bake temperature Tq. The time at Tq that spreads the acid equally is the time integral of D(T)/D(Tq) over the ramp. The theorems are algebra and calculus steps in evaluating this integral.

The reduced barrier is bq = E/(R·Tq), so bq·Tq = E/R, and Tq/bq = R·Tq²/E is the temperature scale of D at Tq. The new integration variable is u = (E/R)(1/T − 1/Tq) = bq·(Tq/T − 1). In this variable the integrand is proportional to exp(−u)/(1 + w)², where w = u/bq.
-/

open Real

namespace EquivalentBakeTimeOfALinear

/-- For positive u, bq and Tq, inserting the temperature T = Tq/(1 + u/bq) into the reduced variable bq·(Tq/T − 1) gives back u. -/
theorem temperature_formula_inverts_reduced_variable (u bq Tq : ℝ) (hu : 0 < u) (hbq : 0 < bq) (hTq : 0 < Tq) :
    bq * (Tq / (Tq / (1 + u / bq)) - 1) = u := by
  field_simp
  ring

/-- For positive u, bq and Tq, the derivative of the temperature T = Tq/(1 + u/bq) with respect to u is minus the temperature scale Tq/bq divided by (1 + u/bq)². -/
theorem deriv_temperature_wrt_reduced_variable (u bq Tq : ℝ) (hu : 0 < u) (hbq : 0 < bq) (hTq : 0 < Tq) :
    deriv (fun u ↦ Tq / (1 + u / bq)) u = (-(Tq / bq)) / (1 + u / bq) ^ 2 := by
  have hder : HasDerivAt (fun u ↦ Tq / (1 + u / bq)) _ u :=
    (hasDerivAt_const _ Tq).fun_div (((hasDerivAt_id' _).div_const bq).const_add 1) (by positivity)
  rw [hder.deriv]
  ring

/-- For positive bq, Tq and Tp, the reduced variable at the start of the ramp, bq·Tq·(1/Tp − 1/Tq), equals the ratio Tq/Tp times the temperature rise Tq − Tp measured in units of the scale Tq/bq. -/
theorem reduced_ramp_span_eq_temperature_ratio_mul_scaled_rise (bq Tq Tp : ℝ) (hbq : 0 < bq) (hTq : 0 < Tq) (hTp : 0 < Tp) :
    bq * Tq * (1 / Tp - 1 / Tq) = Tq / Tp * (Tq - Tp) / (Tq / bq) := by
  field_simp

/-- For w > 0, the factor 1/(1 + w)² of the integrand equals the linear part 1 − 2w plus the exact remainder w²(3 + 2w)/(1 + w)². -/
theorem inverse_square_factor_eq_linear_part_add_remainder (w : ℝ) (hw : 0 < w) :
    1 / (1 + w) ^ 2 = 1 - 2 * w + w ^ 2 * (3 + 2 * w) / (1 + w) ^ 2 := by
  field_simp
  ring

end EquivalentBakeTimeOfALinear
